import Mathlib

/-!
# Lamb waves in an elastic plate: long-wave and Rayleigh factorizations

A homogeneous, isotropic, linearly elastic plate has traction-free faces and thickness 2h. Waves with wavenumber k and phase speed v run along it, with displacements in the plane of the propagation direction and the plate normal. With density ρ and Lamé constants λ ≥ 0 and μ > 0, the transverse and longitudinal bulk speeds obey v_T² = μ/ρ and v_L² = (λ + 2μ)/ρ. In the theorems, x is v²/v_T² and r is v_T²/v_L² = μ/(λ + 2μ).

The secular function, whose zeros give the allowed waves, is for the symmetric family at kh → 0, up to a constant factor, (x − 2)² + 4(r x − 1). The Rayleigh function of a half-space with a free surface is (2 − x)² − 4√(1 − r x)√(1 − x).
-/

open Real

namespace LambWavesInAnElasticPlate

/-- The long-wave limit of the secular function for symmetric plate waves is the product of x and x − 4(1 − r). -/
theorem symmetric_long_wave_secular_factorization (x r : ℝ) (hx : 0 < x) (hr : 0 < r) :
    (x - 2) ^ 2 + 4 * (r * x - 1) = x * (x - 4 * (1 - r)) := by
  ring

/-- The square of the first term of the Rayleigh function, (2 − x)², minus the square of the second, 4√(1 − r x)√(1 − x), equals x times a cubic polynomial in x. -/
theorem rayleigh_difference_of_squares_eq_x_mul_cubic (x r : ℝ) (hx : 0 < x) (hr : 0 < r) :
    (2 - x) ^ 4 - 16 * (1 - x) * (1 - r * x) = x * (x ^ 3 - 8 * x ^ 2 + (24 - 16 * r) * x - 16 * (1 - r)) := by
  ring

end LambWavesInAnElasticPlate
